import Mathlib

/-!
# Tracer gas pressure in a pumped chamber with a leak

A leak admits tracer gas into a pumped chamber that holds no tracer at time zero. The tracer is an ideal gas at constant, uniform temperature and is well mixed in the chamber. Leak throughput and pumping speed are constant, no tracer returns from the pump, and the walls neither take up nor release tracer.

Qx is the tracer throughput of the leak (pressure times volume per unit time, referred to the chamber temperature), Sx the pumping speed for the tracer at the chamber (volume per unit time), Vx the chamber volume, and t the time since tracer began to enter. psig is the tracer partial pressure at time t, given by psig = (Qx/Sx)·(1 − exp(−Sx·t/Vx)).
-/

open Real

namespace TracerGasPressureInAPumped

/-- The pressure formula satisfies the tracer balance at every time t > 0: the chamber volume times the time derivative of the pressure equals the leak throughput minus the pumping speed times the pressure. -/
theorem tracer_pressure_satisfies_balance (Qx Sx Vx t psig : ℝ) (hQx : 0 < Qx) (hSx : 0 < Sx) (hVx : 0 < Vx) (ht : 0 < t)
    (epsig : psig = Qx / Sx * (1 - exp ((-Sx) * t / Vx))) :
    Vx * deriv (fun t ↦ Qx / Sx * (1 - exp ((-Sx) * t / Vx))) t = Qx - Sx * psig := by
  subst epsig
  have hder : HasDerivAt (fun t ↦ Qx / Sx * (1 - exp ((-Sx) * t / Vx))) _ t :=
    ((((hasDerivAt_id' _).const_mul (-Sx)).div_const Vx).exp.const_sub 1).const_mul (Qx / Sx)
  rw [hder.deriv]
  field_simp
  ring

/-- The pressure formula gives zero tracer pressure at time zero. -/
theorem tracer_pressure_zero_at_start (Qx Sx Vx : ℝ) (hQx : 0 < Qx) (hSx : 0 < Sx) (hVx : 0 < Vx) :
    Qx / Sx * (1 - exp ((-Sx) * 0 / Vx)) = 0 := by
  norm_num

/-- At fixed time, leak throughput and chamber volume, the derivative of the tracer pressure with respect to the pumping speed is −(Qx/Sx²)·(1 − (1 + x)·exp(−x)), where x = Sx·t/Vx. -/
theorem deriv_tracer_pressure_wrt_pumping_speed (Qx Sx Vx t : ℝ) (hQx : 0 < Qx) (hSx : 0 < Sx) (hVx : 0 < Vx) (ht : 0 < t) :
    deriv (fun Sx ↦ Qx / Sx * (1 - exp ((-Sx) * t / Vx))) Sx = (-Qx) / Sx ^ 2 * (1 - (1 + Sx * t / Vx) * exp ((-Sx) * t / Vx)) := by
  have hder : HasDerivAt (fun Sx ↦ Qx / Sx * (1 - exp ((-Sx) * t / Vx))) _ Sx :=
    ((hasDerivAt_const _ Qx).fun_div (hasDerivAt_id' _) (by positivity)).fun_mul ((((hasDerivAt_id' _).fun_neg.mul_const t).div_const Vx).exp.const_sub 1)
  rw [hder.deriv]
  field_simp
  ring

end TracerGasPressureInAPumped
